import Mathlib

/-!
# Bromide on a copper electrode: surface charge, reference potential and site occupancy

A copper electrode adsorbs from a solution of HBr, HX and polypropylene glycol (PPG). No steady current crosses the interface, which is neutral as a whole. Copper is pure and counted as Cu⁺ and electrons. gCu, ge, gH, gBr and gX are the surface excesses of Cu⁺, e⁻, H⁺, Br⁻ and X⁻ in moles per area; q is the metal's charge density divided by the Faraday constant F. dme (electrons in the copper), dmH, dmBr and dmX are changes of electrochemical potential; that of Cu⁺ is −dme. dE is F times the change of electrode potential against a hydrogen electrode, and dA1 the change of the chemical potential of HBr.

In a site model, x is the statistical weight of an adsorbed bromide without PPG, and w the factor multiplying it beneath PPG. th0 and th1 are the bromide occupancies of a site without and beneath PPG.
-/

open Real

namespace BromideOnACopperElectrodeSurface

/-- For a neutral interface, the charge density of the metal divided by F equals the surface excesses of Br⁻ and X⁻ minus that of H⁺. -/
theorem metal_charge_eq_ionic_excess (gCu gH gBr gX ge q : ℝ) (ege : ge = gCu + gH - gBr - gX) (eq : q = gCu - ge) :
    q = gBr + gX - gH := by
  subst eq ege
  ring

/-- The sum of surface excess times change of electrochemical potential over all charged species equals a metal charge term plus one term for each of the neutral acids HBr and HX. -/
theorem charged_species_sum_eq_charge_and_acid_terms (gCu gH gBr gX dme dmH dmBr dmX ge q : ℝ) (ege : ge = gCu + gH - gBr - gX)
    (eq : q = gCu - ge) :
    (-gCu) * dme + ge * dme + gH * dmH + gBr * dmBr + gX * dmX = (-q) * (dme + dmH) + gBr * (dmH + dmBr) + gX * (dmH + dmX) := by
  subst eq ege
  ring

/-- The charge and HBr terms keep their sum when the potential is referred to a bromide-reversible electrode, which changes dE to dE + dA1, and the bromide excess gBr is replaced by gBr − q. -/
theorem charge_and_bromide_terms_for_bromide_reference (gCu gH gBr gX dE dA1 ge q : ℝ) (ege : ge = gCu + gH - gBr - gX) (eq : q = gCu - ge) :
    (-q) * dE - gBr * dA1 = (-q) * (dE + dA1) - (gBr - q) * dA1 := by
  subst eq ege
  ring

/-- The bromide occupancy of a site beneath PPG minus that of a site without PPG equals x(w − 1)/((1 + x)(1 + wx)). -/
theorem bromide_occupancy_difference_beneath_ppg (x w th0 th1 : ℝ) (hx : 0 < x) (hw : 0 < w) (eth0 : th0 = x / (1 + x))
    (eth1 : th1 = w * x / (1 + w * x)) :
    th1 - th0 = x * (w - 1) / ((1 + x) * (1 + w * x)) := by
  subst eth1 eth0
  field_simp
  ring

end BromideOnACopperElectrodeSurface
